import Mathlib

/-!
# Soft modes in a glass: the potential about a stationary point

A soft mode in a glass has a dimensionless coordinate x and the potential V(x) = W(D₁x + D₂x² + x⁴), where W is an energy. The position x0 is a stationary point of this potential, so V′(x0) = 0, and y is the displacement from it. D1e and D2e are the coefficients D₁ and D₂ written through x0 and kap, where kap = D₂ + 6·x0² is half the second derivative of V/W with respect to x at x0. D is the coefficient D₂ when it is held fixed while x0 varies. The stationarity condition then reads D₁ = −(2·D·x0 + 4·x0³).
-/

open Real

namespace SoftModesInAGlassThe

/-- The potential at displacement y from the stationary point x0, minus its value at x0, is y²(kap + 4·x0·y + y²) in units of W. -/
theorem potential_difference_from_stationary_point (x0 y kap D2e D1e : ℝ) (hx0 : 0 < x0) (hy : 0 < y) (hkap : 0 < kap)
    (eD2e : D2e = kap - 6 * x0 ^ 2) (eD1e : D1e = (-2) * D2e * x0 - 4 * x0 ^ 3) :
    D1e * (x0 + y) + D2e * (x0 + y) ^ 2 + (x0 + y) ^ 4 - D1e * x0 - D2e * x0 ^ 2 - x0 ^ 4 = y ^ 2 * (kap + 4 * x0 * y + y ^ 2) := by
  subst eD1e eD2e
  ring

/-- At fixed quadratic coefficient D, the derivative of −D₁ = 2·D·x0 + 4·x0³ with respect to the stationary position x0 is 2(D + 6·x0²). -/
theorem deriv_neg_linear_coefficient_wrt_stationary_point (x0 D : ℝ) (hx0 : 0 < x0) :
    deriv (fun x0 ↦ 2 * D * x0 + 4 * x0 ^ 3) x0 = 2 * (D + 6 * x0 ^ 2) := by
  have hder : HasDerivAt (fun x0 ↦ 2 * D * x0 + 4 * x0 ^ 3) _ x0 :=
    ((hasDerivAt_id' _).const_mul (2 * D)).fun_add (((hasDerivAt_id' _).fun_pow 3).const_mul 4)
  rw [hder.deriv]
  ring

end SoftModesInAGlassThe
